import Mathlib

/-!
# Residual strain and misfit dislocations in a thin film

A film grows on a thick substrate with a different lattice spacing, and misfit dislocations relieve part of its strain. Film and substrate are one isotropic elastic medium with shear modulus G and Poisson ratio n. The film has in-plane normal strains e1 and e2, strain e3 along its normal, and no shear strain.

B is the length of the Burgers vector and t the film thickness. k is the cosine of the angle between the Burgers vector and the dislocation line, and c the cosine of the angle between the Burgers vector and the in-interface direction perpendicular to the line. q is the reciprocal of the spacing between parallel lines.

The formula for the residual strain is that of a relaxed film in equilibrium, with a line energy proportional to log(t/B) + 1. In the last theorem the line spacing 1/q replaces t in this logarithm.
-/

open Real

namespace ResidualStrainAndMisfitDislocationsIn

/-- At e3 = −n(e1 + e2)/(1 − n), the derivative of the elastic energy density with respect to e3, which is the normal stress, is zero. The equation is written with G added to both sides. -/
theorem energy_density_stationary_in_normal_strain (G e1 e2 n : ℝ) (hG : 0 < G) (he1 : 0 < e1) (he2 : 0 < e2) (hn : 0 < n) (hne : 1 - n ≠ 0)
    (hne1 : 1 - 2 * n ≠ 0) :
    deriv (fun e3 ↦ G * (e1 ^ 2 + e2 ^ 2 + e3 ^ 2) + G * n / (1 - 2 * n) * (e1 + e2 + e3) ^ 2) ((-n) * (e1 + e2) / (1 - n)) + G = G := by
  have hder : HasDerivAt (fun e3 ↦ G * (e1 ^ 2 + e2 ^ 2 + e3 ^ 2) + G * n / (1 - 2 * n) * (e1 + e2 + e3) ^ 2) _ ((-n) * (e1 + e2) / (1 - n)) :=
    ((((hasDerivAt_id' _).fun_pow 2).const_add (e1 ^ 2 + e2 ^ 2)).const_mul G).fun_add ((((hasDerivAt_id' _).const_add (e1 + e2)).fun_pow 2).const_mul (G * n / (1 - 2 * n)))
  rw [hder.deriv]
  grind

/-- With the normal strain −n(e1 + e2)/(1 − n), the elastic energy density equals G(e1² + e2² + 2n·e1·e2)/(1 − n). -/
theorem film_energy_density_from_in_plane_strains (G e1 e2 n : ℝ) (hG : 0 < G) (he1 : 0 < e1) (he2 : 0 < e2) (hn : 0 < n) (hne : 1 - n ≠ 0)
    (hne1 : 1 - 2 * n ≠ 0) :
    G * (e1 ^ 2 + e2 ^ 2 + ((-n) * (e1 + e2) / (1 - n)) ^ 2) + G * n / (1 - 2 * n) * (e1 + e2 + (-n) * (e1 + e2) / (1 - n)) ^ 2 = G * (e1 ^ 2 + e2 ^ 2 + 2 * n * e1 * e2) / (1 - n) := by
  grind

/-- The derivative of the residual strain formula with respect to the film thickness t is −B(1 − n·k²) log(t/B) / (8π(1 + n)c·t²). -/
theorem deriv_residual_strain_wrt_thickness (B t n k c : ℝ) (hB : 0 < B) (ht : 0 < t) (hn : 0 < n) (hk : 0 < k) (hc : 0 < c) :
    deriv (fun t ↦ B * (1 - n * k ^ 2) * (log (t / B) + 1) / (8 * π * (1 + n) * t * c)) t = (-B) * (1 - n * k ^ 2) * log (t / B) / (8 * π * (1 + n) * c * t ^ 2) := by
  have hder : HasDerivAt (fun t ↦ B * (1 - n * k ^ 2) * (log (t / B) + 1) / (8 * π * (1 + n) * t * c)) _ t :=
    (((((hasDerivAt_id' _).div_const B).log (by positivity)).add_const 1).const_mul (B * (1 - n * k ^ 2))).fun_div (((hasDerivAt_id' _).const_mul (8 * π * (1 + n))).mul_const c) (by positivity)
  rw [hder.deriv]
  field_simp
  ring

/-- The factor q(log(1/(qB)) + 1), to which the dislocation energy per area is proportional when the logarithm ends at the line spacing, has the derivative log(1/(qB)) with respect to q. -/
theorem deriv_line_energy_factor_wrt_reciprocal_spacing (B q : ℝ) (hB : 0 < B) (hq : 0 < q) :
    deriv (fun q ↦ q * (log (1 / (q * B)) + 1)) q = log (1 / (q * B)) := by
  have hder : HasDerivAt (fun q ↦ q * (log (1 / (q * B)) + 1)) _ q :=
    (hasDerivAt_id' _).fun_mul ((((hasDerivAt_const _ 1).fun_div ((hasDerivAt_id' _).mul_const B) (by positivity)).log (by positivity)).add_const 1)
  rw [hder.deriv]
  field_simp
  ring

end ResidualStrainAndMisfitDislocationsIn
